import Mathlib

/-!
# Rotational diffusion and Debye relaxation of a dilute polar solute

A polar molecule in a liquid is modelled as a rigid sphere of radius r0 with a fixed dipole moment m. Inertia is neglected, the dipoles do not interact, and the liquid, of viscosity vis, sticks to the sphere.

In a static field e, th is the angle between dipole and field, W is Boltzmann's constant times temperature, and z is the rotational friction coefficient (torque per angular velocity). For the flow around a sphere turning slowly at angular velocity Om, th is instead the polar angle from the rotation axis, and r is the distance from the centre; the flow speed is Om r0³ sin(th)/r².

In a weak field oscillating as cos(om t), with angular frequency om and time t, resp is the mean cosine of the dipole–field angle, ta its relaxation time, and g the field amplitude times m/(3W). Finally, s stands for om ta.
-/

open Real

namespace RotationalDiffusionAndDebyeRelaxationOf

/-- For orientations weighted by the Boltzmann factor exp(m e cos(th)/W), diffusion with coefficient W/z gives the flux (m e/z) sin(th) times that factor. This is equal and opposite to the drift flux produced by the field's torque. -/
theorem boltzmann_diffusion_flux_opposes_drift (th m e W z : ℝ) (hth : 0 < th) (hm : 0 < m) (he : 0 < e) (hW : 0 < W) (hz : 0 < z) :
    (-(W / z)) * deriv (fun th ↦ exp (m * e * cos th / W)) th = m * e / z * sin th * exp (m * e * cos th / W) := by
  have hder : HasDerivAt (fun th ↦ exp (m * e * cos th / W)) _ th :=
    (((hasDerivAt_id' _).cos.const_mul (m * e)).div_const W).exp
  rw [hder.deriv]
  field_simp

/-- For the given flow around the rotating sphere, the shear stress at the surface, vis times r times the r-derivative of flow speed over r, taken at r = r0, is −3 vis Om sin(th). -/
theorem surface_shear_stress_of_rotating_sphere (th r0 vis Om : ℝ) (hth : 0 < th) (hr0 : 0 < r0) (hvis : 0 < vis) (hOm : 0 < Om) :
    vis * r0 * deriv (fun r ↦ Om * r0 ^ 3 * sin th / r ^ 3) r0 = (-3) * vis * Om * sin th := by
  have hder : HasDerivAt (fun r ↦ Om * r0 ^ 3 * sin th / r ^ 3) _ r0 :=
    (hasDerivAt_const _ (Om * r0 ^ 3 * sin th)).fun_div ((hasDerivAt_id' _).fun_pow 3) (by positivity)
  rw [hder.deriv]
  field_simp
  ring

/-- The mean orientation resp = g (cos(om t) + om ta sin(om t))/(1 + om² ta²) satisfies the relaxation equation in which ta times its time derivative plus resp itself equals g cos(om t). -/
theorem oscillating_response_solves_relaxation_equation (t om ta g resp : ℝ) (ht : 0 < t) (hom : 0 < om) (hta : 0 < ta) (hg : 0 < g)
    (eresp : resp = g * (cos (om * t) + om * ta * sin (om * t)) / (1 + om ^ 2 * ta ^ 2)) :
    ta * deriv (fun t ↦ g * (cos (om * t) + om * ta * sin (om * t)) / (1 + om ^ 2 * ta ^ 2)) t + resp = g * cos (om * t) := by
  subst eresp
  have hder : HasDerivAt (fun t ↦ g * (cos (om * t) + om * ta * sin (om * t)) / (1 + om ^ 2 * ta ^ 2)) _ t :=
    ((((hasDerivAt_id' _).const_mul om).cos.fun_add (((hasDerivAt_id' _).const_mul om).sin.const_mul (om * ta))).const_mul g).div_const (1 + om ^ 2 * ta ^ 2)
  rw [hder.deriv]
  field_simp
  ring

/-- The Debye loss factor s/(1 + s²), which is the imaginary part of the orientational polarisability divided by its static value, has the derivative (1 − s²)/(1 + s²)² with respect to s. -/
theorem deriv_debye_loss_factor (s : ℝ) (hs : 0 < s) :
    deriv (fun s ↦ s / (1 + s ^ 2)) s = (1 - s ^ 2) / (1 + s ^ 2) ^ 2 := by
  have hder : HasDerivAt (fun s ↦ s / (1 + s ^ 2)) _ s :=
    (hasDerivAt_id' _).fun_div (((hasDerivAt_id' _).fun_pow 2).const_add 1) (by positivity)
  rw [hder.deriv]
  ring

end RotationalDiffusionAndDebyeRelaxationOf
